import Mathlib

/-!
# Linear Herman–Wallis factor of a diatomic fundamental: algebraic steps

In the fundamental band (v = 0 → 1) of a ¹Σ diatomic molecule, a line from rotational level J (Jq) to J′ is labelled by m (mq): m = J+1 in the R branch (J′ = J+1), m = −J in the P branch (J′ = J−1). Rotation enters only through the centrifugal term, proportional to K = J(J+1) in the lower level and K′ = J′(J′+1) in the upper. The small parameter g (gs) is 2Bₑ/ωₑ, twice the rotational constant over the harmonic wavenumber. The ratio ρ (rs) is p₀/p₁ for the dipole moment p₀+p₁x+…, where x is the fractional stretch from the equilibrium bond length. Two results are assumed: centrifugal mixing of oscillator states gives the radial functions the leading overlap g^(3/2)(K−K′)/√2, and the Herman–Wallis factor, the squared transition moment relative to its rotationless value, is approximately F(m) = (1−2gρm)².
-/

open Real

namespace LinearHermanWallisFactorOfA

/-- In the R branch, where m = J+1, the product m(m−1) equals J(J+1), the centrifugal factor K of the lower level. -/
theorem r_branch_lower_centrifugal_factor (Jq : ℝ) (hJq : 0 < Jq) :
    (Jq + 1) * (Jq + 1 - 1) = Jq * (Jq + 1) := by
  ring

/-- In the R branch, where m = J+1, the product m(m+1) equals (J+1)(J+2), the centrifugal factor K′ of the upper level J′ = J+1. -/
theorem r_branch_upper_centrifugal_factor (Jq : ℝ) (hJq : 0 < Jq) :
    (Jq + 1) * (Jq + 1 + 1) = (Jq + 1) * (Jq + 2) := by
  ring

/-- In the P branch, where m = −J, the product m(m−1) equals J(J+1), the centrifugal factor K of the lower level. -/
theorem p_branch_lower_centrifugal_factor (Jq : ℝ) (hJq : 0 < Jq) :
    (-Jq) * ((-Jq) - 1) = Jq * (Jq + 1) := by
  ring

/-- In the P branch, where m = −J, the product m(m+1) equals (J−1)J, the centrifugal factor K′ of the upper level J′ = J−1. -/
theorem p_branch_upper_centrifugal_factor (Jq : ℝ) (hJq : 0 < Jq) :
    (-Jq) * ((-Jq) + 1) = (Jq - 1) * Jq := by
  ring

/-- With K = m(m−1) and K′ = m(m+1), the coefficient K/√2 − K′/√2 of g^(3/2) in the overlap of the radial functions equals −√2·m. -/
theorem overlap_coefficient_linear_in_m (mq : ℝ) :
    mq * (mq - 1) / √2 - mq * (mq + 1) / √2 = (-√2) * mq := by
  field_simp
  rw [Real.sq_sqrt (by positivity)]
  ring

/-- For the squared form F(m) = (1−2gρm)² and J > 0, the ratio F(J+1)/F(−J) for the lines R(J) and P(J) has the derivative −4ρ(2J+1) with respect to g at g = 0, with ρ and J held fixed. -/
theorem r_to_p_factor_ratio_slope_at_zero_g (rs Jq : ℝ) (hJq : 0 < Jq) (hne : 1 + 2 * 0 * rs * Jq ≠ 0) :
    deriv (fun gs ↦ ((1 - 2 * gs * rs * (Jq + 1)) / (1 + 2 * gs * rs * Jq)) ^ 2) 0 = (-4) * rs * (2 * Jq + 1) := by
  have hder : HasDerivAt (fun gs ↦ ((1 - 2 * gs * rs * (Jq + 1)) / (1 + 2 * gs * rs * Jq)) ^ 2) _ 0 :=
    ((((((hasDerivAt_id' _).const_mul 2).mul_const rs).mul_const (Jq + 1)).const_sub 1).fun_div (((((hasDerivAt_id' _).const_mul 2).mul_const rs).mul_const Jq).const_add 1) (by positivity)).fun_pow 2
  rw [hder.deriv]
  ring

end LinearHermanWallisFactorOfA
